import Mathlib

/-!
# Metal film thickness at which silicide formation consumes a given depth of SiC

A uniform metal film of thickness h on flat SiC reacts completely by a M + SiC → MₐSi + C, where a is the number of metal atoms per silicon atom in the silicide. No atoms enter or leave, the phases have fixed compositions and molar volumes, and there are no voids. VM and VSiC are the molar volumes of the metal and of SiC. The balance of atoms gives the mean depth of SiC consumed as d = h·VSiC/(a·VM), which is taken as given here. A planar reaction front lies at depth d. A corrugated front with local depth d·[1 + ep·cos(2πx/λ)], where x is the lateral position, λ the period and ep the relative amplitude (0 < ep ≤ 1), has the greatest depth (1 + ep)·d. L is the thickness of a surface layer of the SiC, such as a doped contact layer.
-/

open Real

namespace MetalFilmThicknessAtWhichSilicide

/-- For a film of thickness h = a·VM·L/VSiC, the consumed depth h·VSiC/(a·VM) equals the layer thickness L. -/
theorem consumed_depth_eq_layer_thickness_at_limiting_film (a VM VSiC L : ℝ) (ha : 0 < a) (hVM : 0 < VM) (hVSiC : 0 < VSiC) (hL : 0 < L) :
    a * VM * L / VSiC * VSiC / (a * VM) = L := by
  field_simp

/-- For a film of thickness h = a·VM·L/(VSiC·(1 + ep)), the greatest depth of the corrugated front, (1 + ep)·h·VSiC/(a·VM), equals the layer thickness L. -/
theorem greatest_corrugated_depth_eq_layer_thickness_at_reduced_film (a VM VSiC L ep : ℝ) (ha : 0 < a) (hVM : 0 < VM) (hVSiC : 0 < VSiC) (hL : 0 < L)
    (hep : 0 < ep) :
    (1 + ep) * (a * VM * L / (VSiC * (1 + ep)) * VSiC / (a * VM)) = L := by
  field_simp

end MetalFilmThicknessAtWhichSilicide
